import Mathlib

/-!
# Uniaxial ferromagnet in a hard-axis field: anisotropy, demagnetising and magnetoelastic energies

A uniaxial ferromagnet has a magnetisation of fixed length M_s at angle th to the easy axis c, and a field H acts perpendicular to c. The component of the magnetisation along the field, divided by M_s, is m = sin th; m0 is a reference value of m. The anisotropy energy density is K1s·m² + K2s·m⁴. The field enters through w = μ₀·M_s·H, where H is the applied field if demagnetising energy is written separately and the internal field otherwise. For a single-domain ellipsoid with demagnetising factors N_a along the field and N_c along c, na = μ₀·N_a·M_s² and nc = μ₀·N_c·M_s². A strain ee, measured from its value in the easy state, adds the energy density bs·ee·m² + Cs·ee²/2, with magnetoelastic coupling constant bs and elastic stiffness Cs.
-/

open Real

namespace UniaxialFerromagnetInAHardAxis

/-- At fixed internal field, the energy density at m minus that at m0 equals (m − m0) times the slope of the energy at m0, plus (m − m0)² times K1s + K2s·((m + m0)² + 2·m0²). -/
theorem energy_difference_between_two_magnetisations (K1s K2s m m0 w : ℝ) (hK1s : 0 < K1s) (hK2s : 0 < K2s) (hm : 0 < m) (hm0 : 0 < m0)
    (hw : 0 < w) :
    K1s * m ^ 2 + K2s * m ^ 4 - w * m - (K1s * m0 ^ 2 + K2s * m0 ^ 4 - w * m0) = (m - m0) * (2 * K1s * m0 + 4 * K2s * m0 ^ 3 - w) + (m - m0) ^ 2 * (K1s + K2s * ((m + m0) ^ 2 + 2 * m0 ^ 2)) := by
  ring

/-- The derivative with respect to th of the anisotropy, field and demagnetising energy is cos th times a bracket. In this bracket the demagnetising terms appear only as na − nc, added to 2·K1s. -/
theorem angular_derivative_of_single_domain_ellipsoid_energy (K1s K2s th w na nc : ℝ) (hK1s : 0 < K1s) (hK2s : 0 < K2s) (hth : 0 < th) (hw : 0 < w)
    (hna : 0 < na) (hnc : 0 < nc) :
    deriv (fun th ↦ K1s * (sin th) ^ 2 + K2s * (sin th) ^ 4 - w * sin th + na / 2 * (sin th) ^ 2 + nc / 2 * (cos th) ^ 2) th = cos th * ((2 * K1s + na - nc) * sin th + 4 * K2s * (sin th) ^ 3 - w) := by
  have hder : HasDerivAt (fun th ↦ K1s * (sin th) ^ 2 + K2s * (sin th) ^ 4 - w * sin th + na / 2 * (sin th) ^ 2 + nc / 2 * (cos th) ^ 2) _ th :=
    ((((((hasDerivAt_id' _).sin.fun_pow 2).const_mul K1s).fun_add (((hasDerivAt_id' _).sin.fun_pow 4).const_mul K2s)).fun_sub ((hasDerivAt_id' _).sin.const_mul w)).fun_add (((hasDerivAt_id' _).sin.fun_pow 2).const_mul (na / 2))).fun_add (((hasDerivAt_id' _).cos.fun_pow 2).const_mul (nc / 2))
  rw [hder.deriv]
  ring

/-- At fixed m, the derivative of the magnetoelastic and elastic energy with respect to strain is zero at the strain −bs·m²/Cs. -/
theorem strain_energy_stationary_at_free_strain (m bs Cs : ℝ) (hm : 0 < m) (hbs : 0 < bs) (hCs : 0 < Cs) :
    deriv (fun ee ↦ bs * ee * m ^ 2 + Cs * ee ^ 2 / 2) ((-bs) * m ^ 2 / Cs) = 0 := by
  have hder : HasDerivAt (fun ee ↦ bs * ee * m ^ 2 + Cs * ee ^ 2 / 2) _ ((-bs) * m ^ 2 / Cs) :=
    (((hasDerivAt_id' _).const_mul bs).mul_const (m ^ 2)).fun_add ((((hasDerivAt_id' _).fun_pow 2).const_mul Cs).div_const 2)
  rw [hder.deriv]
  grind

/-- At the strain −bs·m²/Cs, the magnetoelastic and elastic energy densities add up to −bs²·m⁴/(2·Cs). -/
theorem strain_energy_at_free_strain (m bs Cs : ℝ) (hm : 0 < m) (hbs : 0 < bs) (hCs : 0 < Cs) :
    bs * ((-bs) * m ^ 2 / Cs) * m ^ 2 + Cs * ((-bs) * m ^ 2 / Cs) ^ 2 / 2 = (-bs ^ 2) * m ^ 4 / (2 * Cs) := by
  field_simp
  ring

end UniaxialFerromagnetInAHardAxis
